import Mathlib

/-!
# Solute balance between the interior and interfaces of a copper line

A copper line holds a fixed amount of solute, shared at equilibrium between the interior of its grains and its interfaces. All interface sites are equivalent, solute atoms do not interact, and atoms mix randomly within each set of sites.

Here xv is the fraction of interior sites occupied by solute, yv is the total number of solute atoms per interior site, and av is the number of interface sites per interior site. The constant kv is exp(G/(k_B·T)), where G is the free energy, without mixing entropy, released when a solute atom moves from the interior to an interface site in exchange for a copper atom.

The fraction of interface sites occupied by solute is kv·xv/(1 + (kv − 1)·xv), or kv·xv/(1 + kv·xv) in the approximation of a dilute interior.
-/

open Real

namespace SoluteBalanceBetweenTheInteriorAnd

/-- In the dilute approximation, take the solute in the interior and at the interfaces minus the total solute, all per interior site. Multiplied by 1 + kv·xv, this difference equals a quadratic polynomial in the interior fraction xv. -/
theorem dilute_solute_balance_cleared_of_fraction (av kv xv yv : ℝ) (hav : 0 < av) (hkv : 0 < kv) (hxv : 0 < xv) (hyv : 0 < yv) :
    (1 + kv * xv) * (xv + av * kv * xv / (1 + kv * xv) - yv) = kv * xv ^ 2 + (1 + av * kv - kv * yv) * xv - yv := by
  field_simp
  ring

/-- Without the dilute approximation, the same difference multiplied by 1 + (kv − 1)·xv, assumed nonzero, equals a polynomial in xv whose coefficient of xv² is kv − 1. -/
theorem full_solute_balance_cleared_of_fraction (av kv xv yv : ℝ) (hav : 0 < av) (hkv : 0 < kv) (hxv : 0 < xv) (hyv : 0 < yv)
    (hne : 1 + (kv - 1) * xv ≠ 0) :
    (1 + (kv - 1) * xv) * (xv + av * kv * xv / (1 + (kv - 1) * xv) - yv) = (kv - 1) * xv ^ 2 + (1 + av * kv - (kv - 1) * yv) * xv - yv := by
  field_simp
  ring

/-- The polynomial of the full solute balance equals that of the dilute balance plus xv·(yv − xv), the interior fraction times the solute per interior site that is not in the interior. -/
theorem full_polynomial_eq_dilute_polynomial_add_correction (av kv xv yv : ℝ) (hav : 0 < av) (hkv : 0 < kv) (hxv : 0 < xv) (hyv : 0 < yv) :
    (kv - 1) * xv ^ 2 + (1 + av * kv - (kv - 1) * yv) * xv - yv = kv * xv ^ 2 + (1 + av * kv - kv * yv) * xv - yv + xv * (yv - xv) := by
  ring

end SoluteBalanceBetweenTheInteriorAnd
